import Mathlib

/-!
# Critical voids in a thin oxide on silicon: barrier and sensitivities to the critical radii

A cylindrical void of radius r passes through an oxide of thickness d on silicon. Its free energy is modelled as 2πrdg − πr²w. Here g is the free energy per area of the oxide surface, side wall included, and w = S + d·f. S is g plus the oxide/silicon interface energy minus the bare silicon surface energy, each per area; f is the free energy released per volume of oxide decomposed.

Two oxides of thicknesses p and q share g, S and f. Their critical void radii are a and b, and u is the barrier of the first oxide. The model then gives S = uq/(πa²(q − p))·(1 − a/b) and f = u/(πa²(q − p))·(qa/(pb) − 1). The thickness at which w vanishes is d₀ = −S/f = pq(a − b)/(qa − pb).
-/

open Real

namespace CriticalVoidsInAThinOxide

/-- For positive w, the derivative of the void's free energy with respect to its radius r is zero at r = gd/w. -/
theorem deriv_void_free_energy_at_critical_radius (g d w : ℝ) (hg : 0 < g) (hd : 0 < d) (hw : 0 < w) :
    deriv (fun r ↦ 2 * π * r * d * g - π * r ^ 2 * w) (g * d / w) = 0 := by
  have hder : HasDerivAt (fun r ↦ 2 * π * r * d * g - π * r ^ 2 * w) _ (g * d / w) :=
    ((((hasDerivAt_id' _).const_mul (2 * π)).mul_const d).mul_const g).fun_sub ((((hasDerivAt_id' _).fun_pow 2).const_mul π).mul_const w)
  rw [hder.deriv]
  grind

/-- At the radius gd/w, the free energy of the void equals πg²d²/w. -/
theorem void_free_energy_at_critical_radius (g d w : ℝ) (hg : 0 < g) (hd : 0 < d) (hw : 0 < w) :
    2 * π * (g * d / w) * d * g - π * (g * d / w) ^ 2 * w = π * g ^ 2 * d ^ 2 / w := by
  field_simp
  ring

/-- The derivative of S with respect to the first oxide's critical radius a, multiplied by a, is −uq/(πa²(q − p))·(2 − a/b). -/
theorem surface_term_sensitivity_to_first_radius (u a b p q : ℝ) (hu : 0 < u) (ha : 0 < a) (hb : 0 < b) (hp : 0 < p) (hq : 0 < q)
    (hne : π * a ^ 2 * (q - p) ≠ 0) :
    a * deriv (fun a ↦ u * q / (π * a ^ 2 * (q - p)) * (1 - a / b)) a = (-u) * q / (π * a ^ 2 * (q - p)) * (2 - a / b) := by
  have hder : HasDerivAt (fun a ↦ u * q / (π * a ^ 2 * (q - p)) * (1 - a / b)) _ a :=
    ((hasDerivAt_const _ (u * q)).fun_div ((((hasDerivAt_id' _).fun_pow 2).const_mul π).mul_const (q - p)) hne).fun_mul (((hasDerivAt_id' _).div_const b).const_sub 1)
  rw [hder.deriv]
  field_simp
  ring

/-- The derivative of S with respect to the second oxide's critical radius b, multiplied by b, is uq/(πa²(q − p))·a/b. -/
theorem surface_term_sensitivity_to_second_radius (u a b p q : ℝ) (hu : 0 < u) (ha : 0 < a) (hb : 0 < b) (hp : 0 < p) (hq : 0 < q)
    (hne : π * a ^ 2 * (q - p) ≠ 0) :
    b * deriv (fun b ↦ u * q / (π * a ^ 2 * (q - p)) * (1 - a / b)) b = u * q / (π * a ^ 2 * (q - p)) * a / b := by
  have hder : HasDerivAt (fun b ↦ u * q / (π * a ^ 2 * (q - p)) * (1 - a / b)) _ b :=
    (((hasDerivAt_const _ a).fun_div (hasDerivAt_id' _) (by positivity)).const_sub 1).const_mul (u * q / (π * a ^ 2 * (q - p)))
  rw [hder.deriv]
  field_simp
  ring

/-- The derivative of the driving force f with respect to the first oxide's critical radius a, multiplied by a, is u/(πa²(q − p))·(2 − qa/(pb)). -/
theorem driving_force_sensitivity_to_first_radius (u a b p q : ℝ) (hu : 0 < u) (ha : 0 < a) (hb : 0 < b) (hp : 0 < p) (hq : 0 < q)
    (hne : π * a ^ 2 * (q - p) ≠ 0) :
    a * deriv (fun a ↦ u / (π * a ^ 2 * (q - p)) * (q * a / (p * b) - 1)) a = u / (π * a ^ 2 * (q - p)) * (2 - q * a / (p * b)) := by
  have hder : HasDerivAt (fun a ↦ u / (π * a ^ 2 * (q - p)) * (q * a / (p * b) - 1)) _ a :=
    ((hasDerivAt_const _ u).fun_div ((((hasDerivAt_id' _).fun_pow 2).const_mul π).mul_const (q - p)) hne).fun_mul ((((hasDerivAt_id' _).const_mul q).div_const (p * b)).sub_const 1)
  rw [hder.deriv]
  field_simp
  ring

/-- The derivative of the driving force f with respect to the second oxide's critical radius b, multiplied by b, is −u/(πa²(q − p))·qa/(pb). -/
theorem driving_force_sensitivity_to_second_radius (u a b p q : ℝ) (hu : 0 < u) (ha : 0 < a) (hb : 0 < b) (hp : 0 < p) (hq : 0 < q)
    (hne : π * a ^ 2 * (q - p) ≠ 0) :
    b * deriv (fun b ↦ u / (π * a ^ 2 * (q - p)) * (q * a / (p * b) - 1)) b = (-u) / (π * a ^ 2 * (q - p)) * q * a / (p * b) := by
  have hder : HasDerivAt (fun b ↦ u / (π * a ^ 2 * (q - p)) * (q * a / (p * b) - 1)) _ b :=
    (((hasDerivAt_const _ (q * a)).fun_div ((hasDerivAt_id' _).const_mul p) (by positivity)).sub_const 1).const_mul (u / (π * a ^ 2 * (q - p)))
  rw [hder.deriv]
  field_simp
  ring

/-- The derivative of the threshold thickness d₀ with respect to the first oxide's critical radius a, multiplied by a, is pq(q − p)ab/(qa − pb)². -/
theorem threshold_thickness_sensitivity_to_first_radius (a b p q : ℝ) (ha : 0 < a) (hb : 0 < b) (hp : 0 < p) (hq : 0 < q)
    (hne : q * a - p * b ≠ 0) (hne1 : (q * a - p * b) ^ 2 ≠ 0) :
    a * deriv (fun a ↦ p * q * (a - b) / (q * a - p * b)) a = p * q * (q - p) * a * b / (q * a - p * b) ^ 2 := by
  have hder : HasDerivAt (fun a ↦ p * q * (a - b) / (q * a - p * b)) _ a :=
    (((hasDerivAt_id' _).sub_const b).const_mul (p * q)).fun_div (((hasDerivAt_id' _).const_mul q).sub_const (p * b)) hne
  rw [hder.deriv]
  ring

/-- The derivative of the threshold thickness d₀ with respect to the second oxide's critical radius b, multiplied by b, is −pq(q − p)ab/(qa − pb)². -/
theorem threshold_thickness_sensitivity_to_second_radius (a b p q : ℝ) (ha : 0 < a) (hb : 0 < b) (hp : 0 < p) (hq : 0 < q)
    (hne : q * a - p * b ≠ 0) (hne1 : (q * a - p * b) ^ 2 ≠ 0) :
    b * deriv (fun b ↦ p * q * (a - b) / (q * a - p * b)) b = (-p) * q * (q - p) * a * b / (q * a - p * b) ^ 2 := by
  have hder : HasDerivAt (fun b ↦ p * q * (a - b) / (q * a - p * b)) _ b :=
    (((hasDerivAt_id' _).const_sub a).const_mul (p * q)).fun_div (((hasDerivAt_id' _).const_mul p).const_sub (q * a)) hne
  rw [hder.deriv]
  ring

end CriticalVoidsInAThinOxide
